import Mathlib

/-!
# Null-result decay of a two-level atom when the counter can miss the photon

An undriven two-level atom starts with ground population As and excited population Bs = 1−As, and decays at rate γ; s = γt is time in lifetimes. A counter without dark counts misses the emitted photon with probability es. The following formulas are taken as premises. The probability of no click up to s is Pids = As+Bs·exp(−s) for an ideal counter and Ps = 1−(1−es)·Bs·(1−exp(−s)) for the lossy one. The excited populations given no click are pids = Bs·exp(−s)/Pids and pes = Bs·exp(−s)/Ps, respectively. Abbreviations are us = Bs·(1−exp(−s))/Pids, ws = es·us/(1+es·us), ys = 1/(exp(s)−1), and Aps = As+es·Bs, the probability that the lossy counter never clicks. Denominators are assumed nonzero, and es, s and As positive wherever they appear.
-/

open Real

namespace NullResultDecayOfATwo

/-- The quantity us equals (1 − Pids)/Pids, the odds that a photon has been emitted by time s. -/
theorem us_eq_emission_odds (As s Bs Pids us : ℝ) (hAs : 0 < As) (hs : 0 < s) (hne : Pids ≠ 0) (eBs : Bs = 1 - As)
    (ePids : Pids = As + Bs * exp (-s)) (eus : us = Bs * (1 - exp (-s)) / Pids) :
    us = (1 - Pids) / Pids := by
  subst eus ePids eBs
  ring

/-- The probability that the lossy counter has not clicked is that for the ideal counter multiplied by 1 + es·us. -/
theorem lossy_silence_probability_eq_ideal_times_factor (As es s Bs Pids Ps us : ℝ) (hAs : 0 < As) (hes : 0 < es) (hs : 0 < s) (hne : Pids ≠ 0)
    (eBs : Bs = 1 - As) (ePids : Pids = As + Bs * exp (-s))
    (ePs : Ps = 1 - (1 - es) * Bs * (1 - exp (-s))) (eus : us = Bs * (1 - exp (-s)) / Pids) :
    Ps = Pids * (1 + es * us) := by
  subst eus ePs ePids eBs
  field_simp
  ring

/-- The excited population given no click of the lossy counter is exactly the first-order expression pids·(1 − es·us) plus the remainder pids·(es·us)²/(1 + es·us). -/
theorem excited_population_eq_first_order_plus_remainder (As es s Bs Ps pes Pids pids us : ℝ) (hAs : 0 < As) (hes : 0 < es) (hs : 0 < s)
    (hne : Ps ≠ 0) (hne1 : Pids ≠ 0) (hne2 : 1 + es * us ≠ 0) (eBs : Bs = 1 - As)
    (ePs : Ps = 1 - (1 - es) * Bs * (1 - exp (-s))) (epes : pes = Bs * exp (-s) / Ps)
    (ePids : Pids = As + Bs * exp (-s)) (epids : pids = Bs * exp (-s) / Pids)
    (eus : us = Bs * (1 - exp (-s)) / Pids) :
    pes = pids * (1 - es * us) + pids * (es * us) ^ 2 / (1 + es * us) := by
  subst eus epids ePids epes ePs eBs
  grind

/-- The fraction by which the excited population pes falls short of the ideal-counter value pids is ws = es·us/(1 + es·us). -/
theorem relative_population_shortfall_eq_ws (As es s Bs Ps pes Pids pids us ws : ℝ) (hAs : 0 < As) (hes : 0 < es) (hs : 0 < s)
    (hne : Ps ≠ 0) (hne1 : Pids ≠ 0) (hne2 : 1 + es * us ≠ 0) (hne3 : pids ≠ 0)
    (eBs : Bs = 1 - As) (ePs : Ps = 1 - (1 - es) * Bs * (1 - exp (-s)))
    (epes : pes = Bs * exp (-s) / Ps) (ePids : Pids = As + Bs * exp (-s))
    (epids : pids = Bs * exp (-s) / Pids) (eus : us = Bs * (1 - exp (-s)) / Pids)
    (ews : ws = es * us / (1 + es * us)) :
    1 - pes / pids = ws := by
  subst ews eus epids ePids epes ePs eBs
  grind

/-- The fraction ws equals the probability that a photon has been emitted and lost, divided by the probability of no click. It is thus the probability that a silent run hides an emission. -/
theorem ws_eq_hidden_emission_probability (As es s Bs Ps Pids us ws : ℝ) (hAs : 0 < As) (hes : 0 < es) (hs : 0 < s)
    (hne : Pids ≠ 0) (hne1 : 1 + es * us ≠ 0) (hne2 : Ps ≠ 0) (eBs : Bs = 1 - As)
    (ePs : Ps = 1 - (1 - es) * Bs * (1 - exp (-s))) (ePids : Pids = As + Bs * exp (-s))
    (eus : us = Bs * (1 - exp (-s)) / Pids) (ews : ws = es * us / (1 + es * us)) :
    ws = es * Bs * (1 - exp (-s)) / Ps := by
  subst ews eus ePids ePs eBs
  field_simp
  ring

/-- The first-order reduction of the excited population, es·us·pids, is 1 + es·us times the full reduction pids − pes. -/
theorem first_order_shift_eq_full_shift_times_factor (As es s Bs Ps pes Pids pids us : ℝ) (hAs : 0 < As) (hes : 0 < es) (hs : 0 < s)
    (hne : Ps ≠ 0) (hne1 : Pids ≠ 0) (eBs : Bs = 1 - As)
    (ePs : Ps = 1 - (1 - es) * Bs * (1 - exp (-s))) (epes : pes = Bs * exp (-s) / Ps)
    (ePids : Pids = As + Bs * exp (-s)) (epids : pids = Bs * exp (-s) / Pids)
    (eus : us = Bs * (1 - exp (-s)) / Pids) :
    es * us * pids = (1 + es * us) * (pids - pes) := by
  subst eus epids ePids epes ePs eBs
  grind

/-- In the variable ys, the excited population given no click of the ideal counter is Bs·ys/(As + ys). -/
theorem ideal_excited_population_in_terms_of_ys (As s Bs Pids pids ys : ℝ) (hAs : 0 < As) (hs : 0 < s) (hne : Pids ≠ 0)
    (hne1 : exp s - 1 ≠ 0) (hne2 : As + ys ≠ 0) (eBs : Bs = 1 - As)
    (ePids : Pids = As + Bs * exp (-s)) (epids : pids = Bs * exp (-s) / Pids)
    (eys : ys = 1 / (exp s - 1)) :
    pids = Bs * ys / (As + ys) := by
  subst eys epids ePids eBs
  simp only [Real.exp_add, Real.exp_sub, Real.exp_neg]
  field_simp
  ring

/-- In the variable ys, the excited population given no click of the lossy counter is Bs·ys/(Aps + ys), the ideal expression with Aps in place of As in the denominator. -/
theorem lossy_excited_population_in_terms_of_ys (As es s Bs Aps Ps pes ys : ℝ) (hAs : 0 < As) (hes : 0 < es) (hs : 0 < s) (hne : Ps ≠ 0)
    (hne1 : exp s - 1 ≠ 0) (hne2 : Aps + ys ≠ 0) (eBs : Bs = 1 - As)
    (eAps : Aps = As + es * Bs) (ePs : Ps = 1 - (1 - es) * Bs * (1 - exp (-s)))
    (epes : pes = Bs * exp (-s) / Ps) (eys : ys = 1 / (exp s - 1)) :
    pes = Bs * ys / (Aps + ys) := by
  subst eys epes ePs eAps eBs
  simp only [Real.exp_add, Real.exp_sub, Real.exp_neg]
  field_simp
  ring

/-- The click probability density per unit s, which is minus the derivative of the lossy counter's no-click probability with respect to s, equals (1 − es)·Bs·exp(−s). -/
theorem click_density_eq_efficiency_times_excited_decay (As es s Bs : ℝ) (hAs : 0 < As) (hes : 0 < es) (hs : 0 < s) (eBs : Bs = 1 - As) :
    -deriv (fun s ↦ 1 - (1 - es) * (1 - As) * (1 - exp (-s))) s = (1 - es) * Bs * exp (-s) := by
  subst eBs
  have hder : HasDerivAt (fun s ↦ 1 - (1 - es) * (1 - As) * (1 - exp (-s))) _ s :=
    (((hasDerivAt_id' _).fun_neg.exp.const_sub 1).const_mul ((1 - es) * (1 - As))).const_sub 1
  rw [hder.deriv]
  ring

/-- The ideal-counter formula for the excited population, evaluated with the click fraction (1 − es)·Bs as initial excited population and its complement as initial ground population, gives (1 − es)·pes. -/
theorem ideal_formula_with_click_fraction_eq_efficiency_times_population (As es s Bs Ps pes : ℝ) (hAs : 0 < As) (hes : 0 < es) (hs : 0 < s) (hne : Ps ≠ 0)
    (hne1 : 1 - (1 - es) * Bs + (1 - es) * Bs * exp (-s) ≠ 0) (eBs : Bs = 1 - As)
    (ePs : Ps = 1 - (1 - es) * Bs * (1 - exp (-s))) (epes : pes = Bs * exp (-s) / Ps) :
    (1 - es) * Bs * exp (-s) / (1 - (1 - es) * Bs + (1 - es) * Bs * exp (-s)) = (1 - es) * pes := by
  subst epes ePs eBs
  ring

/-- For an atom with initial ground population 0, the formula for the excited population given no click of the lossy counter reduces to exp(−s)/(es + (1 − es)·exp(−s)). -/
theorem excited_population_for_fully_excited_start (es s : ℝ) (hes : 0 < es) (hs : 0 < s)
    (hne : 1 - (1 - es) * (1 - 0) * (1 - exp (-s)) ≠ 0) (hne1 : es + (1 - es) * exp (-s) ≠ 0) :
    (1 - 0) * exp (-s) / (1 - (1 - es) * (1 - 0) * (1 - exp (-s))) = exp (-s) / (es + (1 - es) * exp (-s)) := by
  ring

end NullResultDecayOfATwo
